import Mathlib

/-!
# Vacant sites in a crystalline film clamped to a wafer

A crystalline film on a wafer holds Nat atoms, all on lattice sites, and nv single vacancies. Om is the volume per lattice site, and Vp is the open volume in pores and grain boundaries, counted as Vp / Om vacant sites. The film volume is (Nat + nv) * Om + Vp.

When the film changes, the wafer keeps its in-plane lengths fixed. The relative changes are eta for the film thickness, ez for the lattice parameter along the film normal, and ex for the lattice parameter in every in-plane direction; all three are taken as positive. The number of site planes along a direction is the film's length divided by the plane spacing, and the number of sites is proportional to the product of these numbers for the normal and two perpendicular in-plane directions. The variable t scales all three changes together, from t = 0 (no change) to t = 1 (full change).
-/

open Real

namespace VacantSitesInACrystallineFilm

/-- One minus the share of the film volume taken up by the sites of the atoms equals the number of vacant sites divided by the number of all sites. -/
theorem vacant_fraction_eq_vacant_sites_div_all_sites (Nat nv Vp Om : ℝ) (hNat : 0 < Nat) (hnv : 0 < nv) (hVp : 0 < Vp) (hOm : 0 < Om) :
    1 - Nat * Om / ((Nat + nv) * Om + Vp) = (nv + Vp / Om) / (Nat + nv + Vp / Om) := by
  field_simp
  ring

/-- At fixed film area, the ratio of the number of sites to its initial value has the derivative eta - ez - 2 * ex with respect to t at t = 0. -/
theorem deriv_site_number_ratio_at_fixed_area (ex ez eta : ℝ) (hex : 0 < ex) (hez : 0 < ez) (heta : 0 < eta) (hne : 1 + 0 * ez ≠ 0)
    (hne1 : 1 + 0 * ex ≠ 0) :
    deriv (fun t ↦ (1 + t * eta) / (1 + t * ez) * (1 / (1 + t * ex)) ^ 2) 0 = eta - ez - 2 * ex := by
  have hder : HasDerivAt (fun t ↦ (1 + t * eta) / (1 + t * ez) * (1 / (1 + t * ex)) ^ 2) _ 0 :=
    ((((hasDerivAt_id' _).mul_const eta).const_add 1).fun_div (((hasDerivAt_id' _).mul_const ez).const_add 1) (by positivity)).fun_mul (((hasDerivAt_const _ 1).fun_div (((hasDerivAt_id' _).mul_const ex).const_add 1) (by positivity)).fun_pow 2)
  rw [hder.deriv]
  ring

end VacantSitesInACrystallineFilm
